import Mathlib

/-!
# Strain and bending of a free cubic-crystal film under surface stress

A thin (100) film of a linearly elastic cubic crystal has free edges, no external load and a constant, isotropic surface stress on each face. Strains are small. The axes x and y lie in the film along the cube axes, and z is the position along the normal, measured from the mid-plane.

The elastic constants C₁₁ and C₁₂ are a and b. The biaxial modulus C₁₁ + C₁₂ − 2C₁₂²/C₁₁ is mc or bm. In the stress theorem, p and q are the strains along x and y. In the energy theorem, p is their mean, q is half their difference (x minus y), and w is the strain along z. In the theorems with derivatives, p is the in-plane strain of the mid-plane and k is the derivative of the in-plane strain with respect to z. Finally, t is the film thickness and g1 the surface stress of the face at z = t/2.
-/

open Real

namespace StrainAndBendingOfAFree

/-- When the strain along z is −b(p + q)/a, the normal stress along x equals (a − b²/a)p + (b − b²/a)q. -/
theorem in_plane_stress_of_film (a b p q : ℝ) (ha : 0 < a) (hb : 0 < b) :
    a * p + b * (q + (-b) * (p + q) / a) = (a - b ^ 2 / a) * p + (b - b ^ 2 / a) * q := by
  ring

/-- The normal-strain part of the elastic energy per unit volume is a sum of three squared terms. The biaxial modulus is the coefficient of the squared mean in-plane strain. -/
theorem normal_strain_energy_as_sum_of_squares (a b p q w mc : ℝ) (ha : 0 < a) (hb : 0 < b) (emc : mc = a + b - 2 * b ^ 2 / a) :
    a / 2 * ((p + q) ^ 2 + (p - q) ^ 2 + w ^ 2) + b * ((p + q) * (p - q) + (p - q) * w + w * (p + q)) = mc * p ^ 2 + (a - b) * q ^ 2 + a / 2 * (w + 2 * b * p / a) ^ 2 := by
  subst emc
  field_simp
  ring

/-- The biaxial modulus equals (C₁₁ − C₁₂)(C₁₁ + 2C₁₂)/C₁₁. -/
theorem biaxial_modulus_factored (a b mc : ℝ) (ha : 0 < a) (hb : 0 < b) (emc : mc = a + b - 2 * b ^ 2 / a) :
    mc = (a - b) * (a + 2 * b) / a := by
  subst emc
  field_simp
  ring

/-- For the given displacements along x and z, the engineering shear strain ∂u_x/∂z + ∂u_z/∂x is zero at every point. -/
theorem xz_shear_strain_eq_zero (a b p k x y z : ℝ) (ha : 0 < a) (hb : 0 < b) :
    deriv (fun z ↦ (p + k * z) * x) z + deriv (fun x ↦ (-k) * (x ^ 2 + y ^ 2) / 2 - 2 * b / a * (p * z + k * z ^ 2 / 2)) x = 0 := by
  have hder1 : HasDerivAt (fun z ↦ (p + k * z) * x) _ z :=
    (((hasDerivAt_id' _).const_mul k).const_add p).mul_const x
  have hder2 : HasDerivAt (fun x ↦ (-k) * (x ^ 2 + y ^ 2) / 2 - 2 * b / a * (p * z + k * z ^ 2 / 2)) _ x :=
    (((((hasDerivAt_id' _).fun_pow 2).add_const (y ^ 2)).const_mul (-k)).div_const 2).sub_const (2 * b / a * (p * z + k * z ^ 2 / 2))
  rw [hder1.deriv, hder2.deriv]
  ring

/-- For the given displacement along z, the strain ∂u_z/∂z is −2C₁₂/C₁₁ times the in-plane strain p + kz at the same depth. -/
theorem thickness_strain_from_displacement (a b p k x y z : ℝ) (ha : 0 < a) (hb : 0 < b) :
    deriv (fun z ↦ (-k) * (x ^ 2 + y ^ 2) / 2 - 2 * b / a * (p * z + k * z ^ 2 / 2)) z = (-2) * b / a * (p + k * z) := by
  have hder : HasDerivAt (fun z ↦ (-k) * (x ^ 2 + y ^ 2) / 2 - 2 * b / a * (p * z + k * z ^ 2 / 2)) _ z :=
    ((((hasDerivAt_id' _).const_mul p).fun_add ((((hasDerivAt_id' _).fun_pow 2).const_mul k).div_const 2)).const_mul (2 * b / a)).const_sub ((-k) * (x ^ 2 + y ^ 2) / 2)
  rw [hder.deriv]
  ring

/-- For surface stresses g1 and −g1 on the two faces, the curvature −6(g1 − (−g1))/(bm t²) times half the thickness equals −6 g1/(bm t). This is the in-plane strain at the face with surface stress g1. -/
theorem face_strain_for_opposite_surface_stresses (t bm g1 : ℝ) (ht : 0 < t) (hbm : 0 < bm) (hg1 : 0 < g1) :
    (-6) * (g1 - (-g1)) / (bm * t ^ 2) * t / 2 = (-6) * g1 / (bm * t) := by
  field_simp
  ring

end StrainAndBendingOfAFree
